import Mathlib

/-!
# Relaxation of a strained Si film on Ge(001) by 90° partial dislocations

A Si film of thickness hs on Ge(001) has tensile misfit strain fs. Film and substrate share the isotropic shear modulus Gs and Poisson ratio n. Write P = 2·Gs/(1 − n), so P·(1 + n) is the biaxial modulus. Parallel faulted 90° partial dislocations lie at the interface, r per unit length. Each relieves a length d across the lines and costs an energy Ls per unit line length, including its stacking fault, independently of r. The mean strain is zero in the substrate and uniform in the film: εx = fs − d·r across the lines and εy = fs along them. The energy per interface area is u = (hs·P/2)·(εx² + εy² + 2·n·εx·εy) + r·Ls. The critical misfit is fcv = Ls/(P·(1 + n)·d·hs), and rst = (1 + n)·(fs − fcv)/d is the equilibrium line density when fs > fcv.
-/

open Real

namespace RelaxationOfAStrainedSiFilm

/-- The energy per interface area expands to a quadratic in the line density r: u = hs·(M·fs² − M·fs·d·r + P·d²·r²/2) + r·Ls, where M = P·(1 + n) is the biaxial modulus. -/
theorem energy_per_area_quadratic_in_line_density (Gs n fs d hs Ls r P u : ℝ) (hGs : 0 < Gs) (hn : 0 < n) (hfs : 0 < fs) (hd : 0 < d)
    (hhs : 0 < hs) (hLs : 0 < Ls) (hr : 0 < r) (hne : 1 - n ≠ 0) (eP : P = 2 * Gs / (1 - n))
    (eu : u = hs * P / 2 * ((fs - d * r) ^ 2 + fs ^ 2 + 2 * n * (fs - d * r) * fs) + r * Ls) :
    u = hs * (P * (1 + n) * fs ^ 2 - P * (1 + n) * fs * d * r + P * d ^ 2 * r ^ 2 / 2) + r * Ls := by
  subst eu eP
  ring

/-- The derivative of the energy per interface area with respect to the line density vanishes at rst = (1 + n)·(fs − fcv)/d. -/
theorem energy_stationary_at_rst (Gs n fs d hs Ls P fcv rst : ℝ) (hGs : 0 < Gs) (hn : 0 < n) (hfs : 0 < fs) (hd : 0 < d)
    (hhs : 0 < hs) (hLs : 0 < Ls) (hne : 1 - n ≠ 0) (hne1 : P * (1 + n) * d * hs ≠ 0)
    (eP : P = 2 * Gs / (1 - n)) (efcv : fcv = Ls / (P * (1 + n) * d * hs))
    (erst : rst = (1 + n) * (fs - fcv) / d) :
    deriv (fun r ↦ hs * (2 * Gs / (1 - n)) / 2 * ((fs - d * r) ^ 2 + fs ^ 2 + 2 * n * (fs - d * r) * fs) + r * Ls) rst = 0 := by
  subst erst efcv eP
  have hder : HasDerivAt (fun r ↦ hs * (2 * Gs / (1 - n)) / 2 * ((fs - d * r) ^ 2 + fs ^ 2 + 2 * n * (fs - d * r) * fs) + r * Ls) _ ((1 + n) * (fs - Ls / (2 * Gs / (1 - n) * (1 + n) * d * hs)) / d) :=
    (((((((hasDerivAt_id' _).const_mul d).const_sub fs).fun_pow 2).add_const (fs ^ 2)).fun_add (((((hasDerivAt_id' _).const_mul d).const_sub fs).const_mul (2 * n)).mul_const fs)).const_mul (hs * (2 * Gs / (1 - n)) / 2)).fun_add ((hasDerivAt_id' _).mul_const Ls)
  rw [hder.deriv]
  grind

/-- At r = rst, the film stress across the lines, P·(εx + n·εy), equals the biaxial modulus P·(1 + n) times the critical misfit fcv. -/
theorem remaining_stress_eq_biaxial_modulus_mul_critical_misfit (Gs n fs d hs Ls P fcv rst : ℝ) (hGs : 0 < Gs) (hn : 0 < n) (hfs : 0 < fs) (hd : 0 < d)
    (hhs : 0 < hs) (hLs : 0 < Ls) (hne : 1 - n ≠ 0) (hne1 : P * (1 + n) * d * hs ≠ 0)
    (eP : P = 2 * Gs / (1 - n)) (efcv : fcv = Ls / (P * (1 + n) * d * hs))
    (erst : rst = (1 + n) * (fs - fcv) / d) :
    P * (fs - d * rst + n * fs) = P * (1 + n) * fcv := by
  subst erst efcv eP
  field_simp
  ring

end RelaxationOfAStrainedSiFilm
